import Mathlib

/-!
# Surface share of a dissolved metal precipitating in a cooling wafer

Metal dissolved evenly in a wafer precipitates on cooling at the two faces, x = ±H, and at evenly distributed internal sinks, n per unit volume. Faces and sinks share one solubility, and removal is complete. D is the diffusivity, r the effective sink radius, rho the distance from the centre of a spherical sink, S the concentration at its surface and C that far away. H is half the wafer thickness, L = 1/√(4πnr) the gettering length and A the initial concentration. D times the supersaturation, integrated over the cooling time, is A·L²·(1 − cosh(x/L)/cosh(H/L)). For a solubility falling as A·exp(−b·t), t is D integrated over time, g is the amplitude of the supersaturation mode cos(q·x) relative to that mode's coefficient in the initial concentration, and lam = q² + 1/L².
-/

open Real

namespace SurfaceShareOfADissolvedMetal

/-- For the concentration profile C − (C − S)·r/rho around a spherical sink, the diffusive inflow through the sphere of radius rho is 4πDr(C − S). -/
theorem inflow_to_spherical_sink (rho r D C S : ℝ) (hrho : 0 < rho) (hr : 0 < r) (hD : 0 < D) (hC : 0 < C) (hS : 0 < S) :
    4 * π * rho ^ 2 * D * deriv (fun rho ↦ C - (C - S) * r / rho) rho = 4 * π * D * r * (C - S) := by
  have hder : HasDerivAt (fun rho ↦ C - (C - S) * r / rho) _ rho :=
    ((hasDerivAt_const _ ((C - S) * r)).fun_div (hasDerivAt_id' _) (by positivity)).const_sub C
  rw [hder.deriv]
  field_simp
  ring

/-- The metal delivered to both faces, given by the slopes of the time-integrated profile there, is the fraction tanh(H/L)/(H/L) of the initial metal. -/
theorem surface_share_from_integrated_profile (H L A : ℝ) (hH : 0 < H) (hL : 0 < L) (hA : 0 < A) :
    (deriv (fun x ↦ A * L ^ 2 * (1 - cosh (x / L) / cosh (H / L))) (-H) - deriv (fun x ↦ A * L ^ 2 * (1 - cosh (x / L) / cosh (H / L))) H) / (2 * H * A) = tanh (H / L) / (H / L) := by
  have hder1 : HasDerivAt (fun x ↦ A * L ^ 2 * (1 - cosh (x / L) / cosh (H / L))) _ (-H) :=
    ((((hasDerivAt_id' _).div_const L).cosh.div_const (cosh (H / L))).const_sub 1).const_mul (A * L ^ 2)
  have hder2 : HasDerivAt (fun x ↦ A * L ^ 2 * (1 - cosh (x / L) / cosh (H / L))) _ H :=
    ((((hasDerivAt_id' _).div_const L).cosh.div_const (cosh (H / L))).const_sub 1).const_mul (A * L ^ 2)
  rw [hder1.deriv, hder2.deriv]
  simp only [Real.sinh_eq, Real.cosh_eq, Real.tanh_eq_sinh_div_cosh]
  field_simp
  ring

/-- For an exponentially falling solubility, the mode amplitude b·(exp(−b·t) − exp(−lam·t))/(lam − b) satisfies the rate equation dg/dt + lam·g = b·exp(−b·t), where lam differs from b. -/
theorem mode_amplitude_satisfies_rate_equation (t b lam g : ℝ) (ht : 0 < t) (hb : 0 < b) (hlam : 0 < lam) (hne : lam - b ≠ 0)
    (eg : g = b * (exp ((-b) * t) - exp ((-lam) * t)) / (lam - b)) :
    deriv (fun t ↦ b * (exp ((-b) * t) - exp ((-lam) * t)) / (lam - b)) t + lam * g = b * exp ((-b) * t) := by
  subst eg
  have hder : HasDerivAt (fun t ↦ b * (exp ((-b) * t) - exp ((-lam) * t)) / (lam - b)) _ t :=
    ((((hasDerivAt_id' _).const_mul (-b)).exp.fun_sub ((hasDerivAt_id' _).const_mul (-lam)).exp).const_mul b).div_const (lam - b)
  rw [hder.deriv]
  field_simp
  ring

end SurfaceShareOfADissolvedMetal
